import Mathlib

/-!
# Radial envelopes of a spherical Dirac dot and its barrier

A spherical dot with an isotropic two-band Dirac Hamiltonian is surrounded by a barrier with band edges at ±W about the common midgap energy. At energy E, measured from midgap, the s-like upper envelope f and the lower envelope g obey ħv f′ = −(E + Δ) g and ħv (g′ + 2g/r) = (E − Δ) f. Here r is the distance from the centre, v the velocity, and Δ equals E_g/2 in the dot and W in the barrier, where E_g is the signed gap of the dot. The decay constant in the barrier is q = √(W² − E²)/(ħv), with W > |E|. For the dot, a = (E + E_g/2)/(ħv) and b = (E − E_g/2)/(ħv). Both are taken positive, so E lies above the gap, and √(a * b) is the radial wave number k.
-/

open Real

namespace RadialEnvelopesOfASphericalDirac

/-- The decaying barrier envelope f = exp(−qr)/r has the radial derivative f′ = −(q + 1/r) f. -/
theorem deriv_decaying_barrier_envelope (r q : ℝ) (hr : 0 < r) (hq : 0 < q) :
    deriv (fun r ↦ exp ((-q) * r) / r) r = (-(q + 1 / r)) * exp ((-q) * r) / r := by
  have hder : HasDerivAt (fun r ↦ exp ((-q) * r) / r) _ r :=
    ((hasDerivAt_id' _).const_mul (-q)).exp.fun_div (hasDerivAt_id' _) (by positivity)
  rw [hder.deriv]
  field_simp
  ring

/-- In the dot, the upper envelope f = sin(kr)/(kr) and the lower envelope g = (b/k) (sin(kr)/(kr)² − cos(kr)/(kr)), with k = √(ab), satisfy the first radial equation f′ = −a g. -/
theorem dot_envelopes_satisfy_first_radial_equation (r a b : ℝ) (hr : 0 < r) (ha : 0 < a) (hb : 0 < b) :
    deriv (fun r ↦ sin (√(a * b) * r) / (√(a * b) * r)) r = (-a) * b / √(a * b) * (sin (√(a * b) * r) / (a * b * r ^ 2) - cos (√(a * b) * r) / (√(a * b) * r)) := by
  have hder : HasDerivAt (fun r ↦ sin (√(a * b) * r) / (√(a * b) * r)) _ r :=
    ((hasDerivAt_id' _).const_mul (√(a * b))).sin.fun_div ((hasDerivAt_id' _).const_mul (√(a * b))) (by positivity)
  rw [hder.deriv]
  grind

end RadialEnvelopesOfASphericalDirac
